import Mathlib

/-!
# Dispersion and mean diameter of supported copper particles

Copper particles sit on a zinc oxide support. Their dispersion is the number of copper atoms in the surface facing the gas divided by the number of all copper atoms. The number of surface atoms is taken as the exposed area divided by q, the area per surface atom, and the number of all atoms as the volume divided by v, the volume per atom.

At first the particles are spheres that touch the support at a point, in two size classes: n1 particles of diameter x1 and n2 particles of diameter x2. The surface-volume mean diameter is (n1·x1³ + n2·x2³)/(n1·x1² + n2·x2²).

Later a particle is a spherical cap with a flat contact face on the support. Here r is the radius of the sphere from which the cap is cut, and u is the cosine of the contact angle, measured through the metal.
-/

open Real

namespace DispersionAndMeanDiameterOfSupported

/-- For spheres in two size classes, the dispersion equals 6·v/q divided by the surface-volume mean diameter. -/
theorem dispersion_of_spheres_in_two_size_classes (x1 x2 n1 n2 v q : ℝ) (hx1 : 0 < x1) (hx2 : 0 < x2) (hn1 : 0 < n1) (hn2 : 0 < n2)
    (hv : 0 < v) (hq : 0 < q) :
    (n1 * π * x1 ^ 2 / q + n2 * π * x2 ^ 2 / q) / (n1 * π * x1 ^ 3 / (6 * v) + n2 * π * x2 ^ 3 / (6 * v)) = 6 * v / q * (n1 * x1 ^ 2 + n2 * x2 ^ 2) / (n1 * x1 ^ 3 + n2 * x2 ^ 3) := by
  field_simp

/-- The surface-volume mean diameter minus the number mean diameter, multiplied by both denominators n1·x1² + n2·x2² and n1 + n2, equals n1·n2·(x1 − x2)²·(x1 + x2). -/
theorem surface_volume_mean_minus_number_mean_cross_multiplied (x1 x2 n1 n2 : ℝ) (hx1 : 0 < x1) (hx2 : 0 < x2) (hn1 : 0 < n1) (hn2 : 0 < n2) :
    (n1 * x1 ^ 3 + n2 * x2 ^ 3) * (n1 + n2) - (n1 * x1 ^ 2 + n2 * x2 ^ 2) * (n1 * x1 + n2 * x2) = n1 * n2 * (x1 - x2) ^ 2 * (x1 + x2) := by
  ring

/-- The exposed area of a spherical cap divided by its volume equals 6/(2r), the value for a full sphere of radius r, times the shape factor 2/((2 + u)(1 − u)). -/
theorem cap_exposed_area_per_volume (r u : ℝ) (hr : 0 < r) (hne : π / 3 * r ^ 3 * (2 + u) * (1 - u) ^ 2 ≠ 0)
    (hne1 : (2 + u) * (1 - u) ≠ 0) :
    2 * π * r ^ 2 * (1 - u) / (π / 3 * r ^ 3 * (2 + u) * (1 - u) ^ 2) = 6 / (2 * r) * 2 / ((2 + u) * (1 - u)) := by
  field_simp
  ring

/-- Counting the contact face of a spherical cap as exposed multiplies its exposed area by (3 + u)/2. -/
theorem cap_area_ratio_with_contact_face_counted (r u : ℝ) (hr : 0 < r) (hne : 2 * π * r ^ 2 * (1 - u) ≠ 0) :
    (2 * π * r ^ 2 * (1 - u) + π * r ^ 2 * (1 - u ^ 2)) / (2 * π * r ^ 2 * (1 - u)) = (3 + u) / 2 := by
  grind

end DispersionAndMeanDiameterOfSupported
